import Mathlib

/-!
# Rys quadrature for an (fs|fs) electron-repulsion integral: recurrence coefficients in t² and in u = t²/(1 − t²)

The electron-repulsion integral (fs|fs) over primitive Cartesian Gaussians is proportional to ∫₀¹ exp(−Tt²)Φ(t²) dt. Φ is a product of three factors I(n,m), one per direction, from the Dupuis–Rys–King recurrence. Its coefficients are taken as given: C₀₀, D₀₀, the variances B₁₀, B₀₁ of the two electrons' coordinates, and their covariance B₀₀.

Here ps and qs are the exponent sums p and q of the two Gaussian pairs, rs is ρ = pq/(p+q), and Ts is T, ρ times the squared distance between the pair centres. The variable x is t², and us is u = t²/(1−t²). All are positive.

In the two-atom model, p = q, each pair sits on its own atom, and Rs is their separation R along z. Then T = pR²/2, and C₀₀ = −D₀₀ = Rt²/2 along z; both vanish in the transverse directions.
-/

open Real

namespace RysQuadratureForAnFsFs

/-- For equal pair exponents p = q, the variance B₁₀ = (1 − ρt²/p)/(2p) equals (2 − t²)/(4p). -/
theorem variance_for_equal_exponents (ps x : ℝ) (hps : 0 < ps) (hx : 0 < x) :
    (1 - ps * ps / (ps + ps) * x / ps) / (2 * ps) = (2 - x) / (4 * ps) := by
  field_simp
  ring

/-- For equal pair exponents p = q, the covariance B₀₀ = t²/[2(p + q)] equals t²/(4p). -/
theorem covariance_for_equal_exponents (ps x : ℝ) (hps : 0 < ps) (hx : 0 < x) :
    x / (2 * (ps + ps)) = x / (4 * ps) := by
  ring

/-- For the f component xyz on both atoms of the model, the product of the three factors I(1,1) = C₀₀D₀₀ + B₀₀ is Φ = t⁶(1 − 2Tt²)/(64p³), with T = pR²/2. -/
theorem xyz_integrand_polynomial (ps Rs x : ℝ) (hps : 0 < ps) (hRs : 0 < Rs) (hx : 0 < x) :
    (x / (4 * ps)) ^ 2 * (x / (4 * ps) - (Rs * x / 2) ^ 2) = x ^ 3 * (1 - 2 * (ps * Rs ^ 2 / 2) * x) / (64 * ps ^ 3) := by
  field_simp
  ring

/-- For the f component z³ on both atoms at zero separation, where Φ = I(3,3) = 9B₀₀B₁₀² + 6B₀₀³, the model's coefficients give 64p³Φ = 36t² − 36t⁴ + 15t⁶. -/
theorem z_cubed_integrand_polynomial_at_zero_separation (ps x : ℝ) (hps : 0 < ps) (hx : 0 < x) :
    64 * ps ^ 3 * (9 * (x / (4 * ps)) * ((2 - x) / (4 * ps)) ^ 2 + 6 * (x / (4 * ps)) ^ 3) = 36 * x - 36 * x ^ 2 + 15 * x ^ 3 := by
  field_simp
  ring

/-- With t² = u/(1 + u), the first electron's variance B₁₀ = (1 − ρt²/p)/(2p) equals (q + ρu)/[2pq(1 + u)]. -/
theorem first_electron_variance_in_terms_of_u (ps qs us rs : ℝ) (hps : 0 < ps) (hqs : 0 < qs) (hus : 0 < us)
    (ers : rs = ps * qs / (ps + qs)) :
    (1 - ps * qs / (ps + qs) * (us / (1 + us)) / ps) / (2 * ps) = (qs + rs * us) / (2 * ps * qs * (1 + us)) := by
  subst ers
  field_simp
  ring

/-- With t² = u/(1 + u), the second electron's variance B₀₁ = (1 − ρt²/q)/(2q) equals (p + ρu)/[2pq(1 + u)]. -/
theorem second_electron_variance_in_terms_of_u (ps qs us rs : ℝ) (hps : 0 < ps) (hqs : 0 < qs) (hus : 0 < us)
    (ers : rs = ps * qs / (ps + qs)) :
    (1 - ps * qs / (ps + qs) * (us / (1 + us)) / qs) / (2 * qs) = (ps + rs * us) / (2 * ps * qs * (1 + us)) := by
  subst ers
  field_simp
  ring

/-- With t² = u/(1 + u), the covariance B₀₀ = t²/[2(p + q)] equals u/[2(p + q)(1 + u)]. -/
theorem covariance_in_terms_of_u (ps qs us : ℝ) (hps : 0 < ps) (hqs : 0 < qs) (hus : 0 < us) :
    us / (1 + us) / (2 * (ps + qs)) = us / (2 * (ps + qs) * (1 + us)) := by
  field_simp

/-- For the xyz polynomial 64p³Φ = t⁶(1 − 2Tt²), t⁴ times its derivative with respect to t² equals 3t⁸ − 8Tt¹⁰. This product is the first-order change of the polynomial when u ≈ t² + t⁴ is inserted in place of t². -/
theorem xyz_polynomial_first_order_change_from_using_u (Ts x : ℝ) (hTs : 0 < Ts) (hx : 0 < x) :
    x ^ 2 * deriv (fun x ↦ x ^ 3 * (1 - 2 * Ts * x)) x = 3 * x ^ 4 - 8 * Ts * x ^ 5 := by
  have hder : HasDerivAt (fun x ↦ x ^ 3 * (1 - 2 * Ts * x)) _ x :=
    ((hasDerivAt_id' _).fun_pow 3).fun_mul (((hasDerivAt_id' _).const_mul (2 * Ts)).const_sub 1)
  rw [hder.deriv]
  ring

end RysQuadratureForAnFsFs
